import Mathlib

/-!
# Zero-temperature decay of a cubic well, with application to a single-domain magnet

A coordinate x with inertia mass tunnels, undamped at zero temperature, from the semiclassical well V(x) = ½·mass·w0²·x²(1−x/x0), with frequency w0, exit point x0 and barrier height Vs; hb is ħ. The bounce (imaginary-time escape path) has action hb·B, where B = 8·mass·w0·x0²/(15·hb); the decay rate is w0·√(30B/π)·exp(−B). The fluctuation equation about the bounce, with eigenvalues shifted by ν, has solutions Q(kap,tanh u)·exp(kap·u), where u is w0/2 times imaginary time, kap = 2√(1+ν/w0²), and Q(kap,θ) = kap³−4·kap+(9−6·kap²)θ+15·kap·θ²−15θ³. Rk = Q(kap,1)/Q(kap,−1) is the ratio of shifted fluctuation determinants with and without the bounce; Rfac is its factorised form.

Application: a uniaxial single-domain magnet in a field at 3π/4 to its easy axis. Here ee is field over switching field, π/4+yy the moment's angle from the axis towards the field, and the energy unit anisotropy constant times volume. Near switching, x0 = √(6(1−ee)) and x = yy+x0/3.
-/

open Real

namespace ZeroTemperatureDecayOfACubic

/-- At the barrier top x = 2·x0/3, the cubic potential has the value (2/27)·mass·w0²·x0². -/
theorem barrier_height_of_cubic_well (x0 mass w0 : ℝ) (hx0 : 0 < x0) (hmass : 0 < mass) (hw0 : 0 < w0) :
    mass * w0 ^ 2 * (2 * x0 / 3) ^ 2 * (1 - 2 * x0 / 3 / x0) / 2 = 2 * mass * w0 ^ 2 * x0 ^ 2 / 27 := by
  field_simp
  ring

/-- The dimensionless action scale mass·w0·x0²/hb equals 27/2 times the barrier height V(2·x0/3) divided by hb·w0. -/
theorem action_scale_in_terms_of_barrier_height (x0 mass w0 hb : ℝ) (hx0 : 0 < x0) (hmass : 0 < mass) (hw0 : 0 < w0) (hhb : 0 < hb) :
    mass * w0 * x0 ^ 2 / hb = 27 / 2 * (mass * w0 ^ 2 * (2 * x0 / 3) ^ 2 * (1 - 2 * x0 / 3 / x0) / 2) / (hb * w0) := by
  field_simp
  ring

/-- The bounce exponent B = 8·mass·w0·x0²/(15·hb) equals 36/5 times the barrier height V(2·x0/3) divided by hb·w0. -/
theorem bounce_exponent_in_terms_of_barrier_height (x0 mass w0 hb : ℝ) (hx0 : 0 < x0) (hmass : 0 < mass) (hw0 : 0 < w0) (hhb : 0 < hb) :
    8 * mass * w0 * x0 ^ 2 / (15 * hb) = 36 * (mass * w0 ^ 2 * (2 * x0 / 3) ^ 2 * (1 - 2 * x0 / 3 / x0) / 2) / (5 * hb * w0) := by
  field_simp
  ring

/-- At θ = −1, the limit of tanh u long before the bounce, the polynomial Q(kap,θ) factorises as (kap + 1)(kap + 2)(kap + 3). -/
theorem fluctuation_polynomial_at_minus_one (kap : ℝ) (hkap : 0 < kap) :
    kap ^ 3 - 4 * kap + (9 - 6 * kap ^ 2) * (-1) + 15 * kap * (-1) ^ 2 - 15 * (-1) ^ 3 = (kap + 1) * (kap + 2) * (kap + 3) := by
  ring

/-- At θ = +1, the limit of tanh u long after the bounce, the polynomial Q(kap,θ) factorises as (kap − 1)(kap − 2)(kap − 3). -/
theorem fluctuation_polynomial_at_plus_one (kap : ℝ) (hkap : 0 < kap) :
    kap ^ 3 - 4 * kap + (9 - 6 * kap ^ 2) * 1 + 15 * kap * 1 ^ 2 - 15 * 1 ^ 3 = (kap - 1) * (kap - 2) * (kap - 3) := by
  ring

/-- The determinant ratio, taken as Q(kap,1)/Q(kap,−1), equals (kap − 1)(kap − 2)(kap − 3)/[(kap + 1)(kap + 2)(kap + 3)]. -/
theorem determinant_ratio_factorises (kap Rfac Rk : ℝ) (hkap : 0 < kap)
    (hne : kap ^ 3 - 4 * kap + (9 - 6 * kap ^ 2) * (-1) + 15 * kap * (-1) ^ 2 - 15 * (-1) ^ 3 ≠ 0)
    (eRfac : Rfac = (kap - 1) * (kap - 2) * (kap - 3) / ((kap + 1) * (kap + 2) * (kap + 3)))
    (eRk : Rk = (kap ^ 3 - 4 * kap + (9 - 6 * kap ^ 2) * 1 + 15 * kap * 1 ^ 2 - 15 * 1 ^ 3) / (kap ^ 3 - 4 * kap + (9 - 6 * kap ^ 2) * (-1) + 15 * kap * (-1) ^ 2 - 15 * (-1) ^ 3)) :
    Rk = Rfac := by
  subst eRk eRfac
  ring

/-- With B = 36·Vs/(5·hb·w0), the prefactor of the decay rate in units of w0, √(30B/π), equals √(216·Vs/(π·hb·w0)). -/
theorem rate_prefactor_in_terms_of_barrier_height (w0 hb Vs : ℝ) (hw0 : 0 < w0) (hhb : 0 < hb) (hVs : 0 < Vs) :
    √(30 * (36 * Vs / (5 * hb * w0)) / π) = √(216 * Vs / (π * hb * w0)) := by
  ring

/-- With the moment in the plane of the easy axis and the field, the magnet's energy is −½(1 − sin(2·yy)) − ee·sin(yy). Its derivative with respect to yy is cos(2·yy) − ee·cos(yy). -/
theorem angular_derivative_of_magnet_energy (ee yy : ℝ) (hee : 0 < ee) :
    deriv (fun yy ↦ (-(1 - sin (2 * yy))) / 2 - ee * sin yy) yy = cos (2 * yy) - ee * cos yy := by
  have hder : HasDerivAt (fun yy ↦ (-(1 - sin (2 * yy))) / 2 - ee * sin yy) _ yy :=
    ((((hasDerivAt_id' _).const_mul 2).sin.const_sub 1).fun_neg.div_const 2).fun_sub ((hasDerivAt_id' _).sin.const_mul ee)
  rw [hder.deriv]
  ring

/-- The magnet's reduced potential near switching, (1 − ee)·yy − ½·yy³, written with 1 − ee = x0²/6 and yy = x − x0/3, equals the cubic well ½·x0·x²(1 − x/x0) minus the constant x0³/27, for positive x and x0. -/
theorem reduced_magnet_energy_is_cubic_well (x x0 : ℝ) (hx : 0 < x) (hx0 : 0 < x0) :
    x0 ^ 2 / 6 * (x - x0 / 3) - (x - x0 / 3) ^ 3 / 2 = x0 * x ^ 2 * (1 - x / x0) / 2 - x0 ^ 3 / 27 := by
  field_simp
  ring

end ZeroTemperatureDecayOfACubic
